import Mathlib

/-!
# Sharp and spread hydrogen fluoride fronts in a sodium fluoride bed

Gas containing HF flows through a uniform bed of NaF pellets, initially free of HF, which bind it irreversibly. The inlet superficial velocity us and the feed concentration cs are constant. The bed can bind qs moles of HF per unit bed volume, and es is the gas-filled volume fraction of the spent bed.

A sharp front separates spent from fresh bed and includes the HF held in the gas. For a spread front this hold-up is neglected, the gas velocity is constant along the bed, and the uptake rate is k times the gas concentration times the free capacity per unit bed volume. At distance z from the inlet and time t, x = k·qs·z/us and tau = k·cs·t. Cs = exp tau/(exp tau + exp x − 1) is the gas concentration divided by cs, and Fs = exp x/(exp tau + exp x − 1) is the free fraction of the capacity.
-/

open Real

namespace SharpAndSpreadHydrogenFluorideFronts

/-- At the front speed us·cs/(qs + es·cs), the HF reaching the moving front from behind equals the HF bound by the fresh solid it sweeps over, each per unit area and time. -/
theorem sharp_front_speed_satisfies_mole_balance (us cs qs es : ℝ) (hus : 0 < us) (hcs : 0 < cs) (hqs : 0 < qs) (hes : 0 < es) :
    (us - es * us * cs / (qs + es * cs)) * cs = qs * us * cs / (qs + es * cs) := by
  field_simp
  ring

/-- The derivative of ln(exp tau + exp x − 1) with respect to the scaled time tau is the scaled gas concentration Cs. -/
theorem tau_derivative_of_log_potential_eq_gas_concentration (x tau Cs : ℝ) (hx : 0 < x) (htau : 0 < tau) (hne : exp tau + exp x - 1 ≠ 0)
    (eCs : Cs = exp tau / (exp tau + exp x - 1)) :
    deriv (fun tau ↦ log (exp tau + exp x - 1)) tau = Cs := by
  subst eCs
  have hder : HasDerivAt (fun tau ↦ log (exp tau + exp x - 1)) _ tau :=
    (((hasDerivAt_id' _).exp.add_const (exp x)).sub_const 1).log hne
  rw [hder.deriv]
  ring

/-- The derivative of ln(exp tau + exp x − 1) with respect to the scaled distance x is the free fraction Fs of the capacity. -/
theorem x_derivative_of_log_potential_eq_free_capacity (x tau Fs : ℝ) (hx : 0 < x) (htau : 0 < tau) (hne : exp tau + exp x - 1 ≠ 0)
    (eFs : Fs = exp x / (exp tau + exp x - 1)) :
    deriv (fun x ↦ log (exp tau + exp x - 1)) x = Fs := by
  subst eFs
  have hder : HasDerivAt (fun x ↦ log (exp tau + exp x - 1)) _ x :=
    (((hasDerivAt_id' _).exp.const_add (exp tau)).sub_const 1).log hne
  rw [hder.deriv]
  ring

/-- The spread front satisfies the scaled mole balance of HF in a slice of bed: the derivative of the scaled gas concentration with respect to x equals the derivative of the free capacity fraction with respect to tau. -/
theorem spread_front_satisfies_scaled_mole_balance (x tau : ℝ) (hx : 0 < x) (htau : 0 < tau) (hne : exp tau + exp x - 1 ≠ 0) :
    deriv (fun x ↦ exp tau / (exp tau + exp x - 1)) x = deriv (fun tau ↦ exp x / (exp tau + exp x - 1)) tau := by
  have hder1 : HasDerivAt (fun x ↦ exp tau / (exp tau + exp x - 1)) _ x :=
    (hasDerivAt_const _ (exp tau)).fun_div (((hasDerivAt_id' _).exp.const_add (exp tau)).sub_const 1) hne
  have hder2 : HasDerivAt (fun tau ↦ exp x / (exp tau + exp x - 1)) _ tau :=
    (hasDerivAt_const _ (exp x)).fun_div (((hasDerivAt_id' _).exp.add_const (exp x)).sub_const 1) hne
  rw [hder1.deriv, hder2.deriv]
  ring

/-- The spread front satisfies the scaled rate law: the derivative of the free capacity fraction with respect to tau is −Cs·Fs. -/
theorem spread_front_satisfies_uptake_rate_law (x tau Cs Fs : ℝ) (hx : 0 < x) (htau : 0 < tau) (hne : exp tau + exp x - 1 ≠ 0)
    (eCs : Cs = exp tau / (exp tau + exp x - 1)) (eFs : Fs = exp x / (exp tau + exp x - 1)) :
    deriv (fun tau ↦ exp x / (exp tau + exp x - 1)) tau = (-Cs) * Fs := by
  subst eFs eCs
  have hder : HasDerivAt (fun tau ↦ exp x / (exp tau + exp x - 1)) _ tau :=
    (hasDerivAt_const _ (exp x)).fun_div (((hasDerivAt_id' _).exp.add_const (exp x)).sub_const 1) hne
  rw [hder.deriv]
  field_simp
  ring

/-- At the inlet, x = 0, the scaled gas concentration of the spread front is 1, so the gas there has the feed concentration. -/
theorem inlet_gas_has_feed_concentration (tau : ℝ) (htau : 0 < tau) (hne : exp tau + exp 0 - 1 ≠ 0) :
    exp tau / (exp tau + exp 0 - 1) = 1 := by
  norm_num

/-- At the start, tau = 0, the free fraction of the capacity in the spread-front solution is 1 at every x > 0. -/
theorem bed_capacity_initially_free (x : ℝ) (hx : 0 < x) (hne : exp 0 + exp x - 1 ≠ 0) :
    exp x / (exp 0 + exp x - 1) = 1 := by
  norm_num

end SharpAndSpreadHydrogenFluorideFronts
